import Mathlib

/-!
# Charge-transition levels of a defect: Si on the Al site in AlN

A dilute defect, Si replacing Al in AlN, has charge states q and p (in units of e) with relaxed total energies Ea and Eb. Ehost is the perfect crystal's energy, Ev the valence-band maximum, Ef the Fermi level above Ev, and muAl, muSi the atomic chemical potentials. State q has formation energy Ea−Ehost+muAl−muSi+q(Ev+Ef), likewise p; Fa, Fb are their values at Ef = 0. The transition level ε(q/p) is the Ef where they cross. na, nb count the Si atoms added in each state; v is e times a uniform electrostatic potential shift.

For three states, Ea, Ez, Eb are the energies of +, 0, −. An assumed model, with gap the band gap and ed the donor binding energy, has neutral energy Ea+Ev+gap−ed and negative-state energy Ea+2(Ev+gap)+ww−bb·Q+kk·Q²/2. Here Q is a bond-stretching displacement, ww the cost of localising two electrons at Q = 0, bb the driving force and kk the stiffness.
-/

open Real

namespace ChargeTransitionLevelsOfADefect

/-- For distinct charges, the formation energy of state q minus that of state p equals (q − p)(Ef − ε), where ε = (Fa − Fb)/(p − q). -/
theorem formation_energy_difference_from_transition_level (Ef q p Fa Fb : ℝ) (hne : p - q ≠ 0) :
    Fa + q * Ef - (Fb + p * Ef) = (q - p) * (Ef - (Fa - Fb) / (p - q)) := by
  field_simp
  ring

/-- For two distinct charge states of the same composition, the level computed from the formation energies at Ef = 0 equals (Ea − Eb)/(p − q) − Ev. The host energy and the atomic chemical potentials cancel. -/
theorem chemical_potentials_cancel_from_transition_level (Ea Eb Ehost Ev muAl muSi q p : ℝ) (hne : p - q ≠ 0) :
    (Ea - Ehost + muAl - muSi + q * Ev - (Eb - Ehost + muAl - muSi + p * Ev)) / (p - q) = (Ea - Eb) / (p - q) - Ev := by
  field_simp
  ring

/-- Two distinct charge states q and p have equal formation energies at the Fermi level Ef = (Ea − Eb)/(p − q) − Ev. -/
theorem formation_energies_equal_at_transition_level (Ea Eb Ehost Ev muAl muSi q p : ℝ) (hne : p - q ≠ 0) :
    Ea - Ehost + muAl - muSi + q * (Ev + ((Ea - Eb) / (p - q) - Ev)) = Eb - Ehost + muAl - muSi + p * (Ev + ((Ea - Eb) / (p - q) - Ev)) := by
  field_simp
  ring

/-- If the formation energies of distinct charge states q and p have the reservoir terms −na·muSi and −nb·muSi, the derivative of their crossing level with respect to muSi is −(na − nb)/(p − q). -/
theorem level_derivative_wrt_si_chemical_potential (Ea Eb Ehost Ev muSi q p na nb : ℝ) (hne : p - q ≠ 0) :
    deriv (fun muSi ↦ (Ea - Ehost - na * muSi + q * Ev - (Eb - Ehost - nb * muSi + p * Ev)) / (p - q)) muSi = (-(na - nb)) / (p - q) := by
  have hder : HasDerivAt (fun muSi ↦ (Ea - Ehost - na * muSi + q * Ev - (Eb - Ehost - nb * muSi + p * Ev)) / (p - q)) _ muSi :=
    (((((hasDerivAt_id' _).const_mul na).const_sub (Ea - Ehost)).add_const (q * Ev)).fun_sub ((((hasDerivAt_id' _).const_mul nb).const_sub (Eb - Ehost)).add_const (p * Ev))).div_const (p - q)
  rw [hder.deriv]
  ring

/-- Adding q·v to Ea, p·v to Eb and −v to Ev, as a uniform shift of the electrostatic potential does, leaves the level between distinct charge states unchanged. -/
theorem transition_level_independent_of_potential_zero (Ea Eb Ev q p v : ℝ) (hne : p - q ≠ 0) :
    (Ea + q * v - (Eb + p * v)) / (p - q) - (Ev - v) = (Ea - Eb) / (p - q) - Ev := by
  field_simp
  ring

/-- The difference ε(0/−) − ε(+/0), which defines the effective correlation energy U, equals Ea + Eb − 2·Ez. -/
theorem correlation_energy_from_total_energies (Ea Eb Ez Ev : ℝ) :
    (Ez - Eb) / ((-1) - 0) - Ev - ((Ea - Ez) / (0 - 1) - Ev) = Ea + Eb - 2 * Ez := by
  ring

/-- In the model, with the negative state taken at the displacement Q = bb/kk, the level ε(0/−) equals gap + ww − bb²/(2·kk) + ed. -/
theorem model_zero_minus_level (Ea Ev gap ww bb kk ed : ℝ) (hgap : 0 < gap) (hww : 0 < ww) (hbb : 0 < bb) (hkk : 0 < kk)
    (hed : 0 < ed) :
    (Ea + Ev + gap - ed - (Ea + 2 * (Ev + gap) + ww - bb * (bb / kk) + kk * (bb / kk) ^ 2 / 2)) / ((-1) - 0) - Ev = gap + ww - bb ^ 2 / (2 * kk) + ed := by
  field_simp
  ring

/-- In the model, with the negative state taken at the displacement Q = bb/kk, the level ε(+/−) equals gap + (ww − bb²/(2·kk))/2. -/
theorem model_plus_minus_level (Ea Ev gap ww bb kk : ℝ) (hgap : 0 < gap) (hww : 0 < ww) (hbb : 0 < bb) (hkk : 0 < kk) :
    (Ea - (Ea + 2 * (Ev + gap) + ww - bb * (bb / kk) + kk * (bb / kk) ^ 2 / 2)) / ((-1) - 1) - Ev = gap + (ww - bb ^ 2 / (2 * kk)) / 2 := by
  field_simp
  ring

end ChargeTransitionLevelsOfADefect
